import Mathlib

/-!
# Sputtering: the emitted energy spectrum and the head-on collision

Ions strike a solid and eject atoms through its surface. Inside, the flux of atoms towards the surface is proportional to cos θ/E², with E the kinetic energy and θ the angle from the outward normal. The surface is a planar potential step of height U, which conserves the momentum parallel to it. An atom that escapes has the kinetic energy w outside. Integrated over all exit directions, the number of emitted atoms per unit energy is then proportional to w/(w + U)³.

The collision considered is elastic and head-on, between an ion of mass a and speed v and a target atom of mass b at rest. Along the ion's initial direction, the velocities afterwards are (a − b)v/(a + b) for the ion and 2av/(a + b) for the atom.
-/

open Real

namespace SputteringTheEmittedEnergySpectrumAnd

/-- The derivative of the spectrum w/(w + U)³ with respect to the emitted energy w is (U − 2w)/(w + U)⁴. -/
theorem deriv_planar_emission_spectrum (U w : ℝ) (hU : 0 < U) (hw : 0 < w) :
    deriv (fun w ↦ w / (w + U) ^ 3) w = (U - 2 * w) / (w + U) ^ 4 := by
  have hder : HasDerivAt (fun w ↦ w / (w + U) ^ 3) _ w :=
    (hasDerivAt_id' _).fun_div (((hasDerivAt_id' _).add_const U).fun_pow 3) (by positivity)
  rw [hder.deriv]
  field_simp
  ring

/-- With the stated velocities after the collision, the total momentum of ion and atom equals the initial momentum of the ion. -/
theorem head_on_momentum_conserved (a b v : ℝ) (ha : 0 < a) (hb : 0 < b) (hv : 0 < v) :
    a * v = a * (a - b) * v / (a + b) + b * 2 * a * v / (a + b) := by
  field_simp
  ring

/-- With the stated velocities after the collision, the total kinetic energy of ion and atom equals the initial kinetic energy of the ion. Both sides are written as twice the kinetic energy. -/
theorem head_on_kinetic_energy_conserved (a b v : ℝ) (ha : 0 < a) (hb : 0 < b) (hv : 0 < v) :
    a * v ^ 2 = a * ((a - b) * v / (a + b)) ^ 2 + b * (2 * a * v / (a + b)) ^ 2 := by
  field_simp
  ring

/-- The kinetic energy of the struck atom, divided by the initial kinetic energy of the ion, is 4ab/(a + b)². -/
theorem head_on_energy_transfer_fraction (a b v : ℝ) (ha : 0 < a) (hb : 0 < b) (hv : 0 < v) :
    b * (2 * a * v / (a + b)) ^ 2 / (a * v ^ 2) = 4 * a * b / (a + b) ^ 2 := by
  field_simp
  ring

end SputteringTheEmittedEnergySpectrumAnd
